import Mathlib

/-!
# Mobile ions in a dielectric slab between shorted blocking electrodes

Ions of charge q > 0, the only charge in a dielectric slab of thickness Ls and permittivity ep, form a dilute classical gas with thermal energy kT in their own mean field. The electrodes are identical, blocking, shorted and at zero potential. Units are SI, x is measured from the midplane, and xi = 2x/Ls.

The theorems take the following expressions as given. The stationary Poisson–Boltzmann density is n(x) = 2·ep·kT·Ks²/(q²·cos²(Ks·x)), and its field is E(x) = (2·kT·Ks/q)·tan(Ks·x). The inverse length Ks satisfies Ks² = q²·n(0)/(2·ep·kT). Integrating n across the slab gives the dose (ions per unit area) Nx = (4·ep·kT·Ks/q²)·tan(Ks·Ls/2). A dose Ns spread uniformly would instead produce the potential φ(x) = (q·Ns/(2·ep·Ls))·(Ls²/4 − x²). The comments write θ for Ks·Ls/2.
-/

open Real

namespace MobileIonsInADielectricSlab

/-- For the dose Nx of the stationary profile, the dimensionless dose q²·Nx·Ls/(8·ep·kT) equals θ·tan θ. -/
theorem dimensionless_dose_eq_theta_tan_theta (Ks ep kT q Ls Nx : ℝ) (hKs : 0 < Ks) (hep : 0 < ep) (hkT : 0 < kT) (hq : 0 < q)
    (hLs : 0 < Ls) (eNx : Nx = 4 * ep * kT * Ks / q ^ 2 * tan (Ks * Ls / 2)) :
    q ^ 2 * Nx * Ls / (8 * ep * kT) = Ks * Ls / 2 * tan (Ks * Ls / 2) := by
  subst eNx
  field_simp
  ring

/-- In the potential of a uniformly spread dose Ns, the energy of an ion at the midplane, measured from the walls in units of kT, equals q²·Ns·Ls/(8·ep·kT). -/
theorem uniform_midplane_energy_eq_dimensionless_dose (ep kT q Ls Ns : ℝ) (hep : 0 < ep) (hkT : 0 < kT) (hq : 0 < q) (hLs : 0 < Ls)
    (hNs : 0 < Ns) :
    q * (q * Ns / (2 * ep * Ls) * (Ls ^ 2 / 4 - 0 ^ 2)) / kT = q ^ 2 * Ns * Ls / (8 * ep * kT) := by
  field_simp
  ring

/-- The field of the stationary profile at the face x = Ls/2 equals q·Nx/(2·ep), where Nx is the dose of that profile. -/
theorem wall_field_in_terms_of_dose (Ks ep kT q Ls Nx : ℝ) (hKs : 0 < Ks) (hep : 0 < ep) (hkT : 0 < kT) (hq : 0 < q)
    (hLs : 0 < Ls) (eNx : Nx = 4 * ep * kT * Ks / q ^ 2 * tan (Ks * Ls / 2)) :
    2 * kT * Ks / q * tan (Ks * (Ls / 2)) = q * Nx / (2 * ep) := by
  subst eNx
  field_simp
  ring

/-- For xi > 0 and nonzero denominators, the stationary density at x = xi·Ls/2 divided by the mean density (dose over thickness) equals (θ/tan θ)/cos²(θ·xi). -/
theorem density_over_mean_in_scaled_position (Ks xi ep kT q Ls : ℝ) (hKs : 0 < Ks) (hxi : 0 < xi) (hep : 0 < ep) (hkT : 0 < kT)
    (hq : 0 < q) (hLs : 0 < Ls) (hne : 4 * ep * kT * Ks / q ^ 2 * tan (Ks * Ls / 2) ≠ 0)
    (hne1 : q ^ 2 * (cos (Ks * (xi * Ls / 2))) ^ 2 ≠ 0)
    (hne2 : (cos (Ks * Ls * xi / 2)) ^ 2 ≠ 0) (hne3 : tan (Ks * Ls / 2) ≠ 0) :
    2 * ep * kT * Ks ^ 2 / (q ^ 2 * (cos (Ks * (xi * Ls / 2))) ^ 2) * Ls / (4 * ep * kT * Ks / q ^ 2 * tan (Ks * Ls / 2)) = Ks * Ls / 2 / tan (Ks * Ls / 2) / (cos (Ks * Ls * xi / 2)) ^ 2 := by
  field_simp
  ring

end MobileIonsInADielectricSlab
